import Mathlib

/-!
# Duality of sheet conduction and of a five-bond bridge

A transistor channel is treated as a conducting sheet, and a very small device as a bridge of five bonds. All quantities are dimensionless, and sg is a positive constant.

In the sheet, at x, y > 0, the potential is exp(2x) cos y and the sheet conductance is Gf = exp(−3x/2). Ex and Ey are minus the derivatives of the potential with respect to x and y, and Kx = Gf·Ex and Ky = Gf·Ey are the sheet current densities. A quarter turn gives the dual electric field (Esx, Esy) = (−Ky, Kx)/sg and the dual current density (Ksx, Ksy) = sg·(−Ey, Ex).

In the bridge, the positive bond conductances are p1 and p2 from the drain to inner nodes A and B, p3 and p4 from A and B to the source, and p5 between A and B. The dual bridge has q1, …, q5 in the same places, equal to sg² divided by p1, p3, p2, p4, p5. Gbr and Gdu are the drain-to-source conductances of the two bridges.
-/

open Real

namespace DualityOfSheetConductionAndOf

/-- For the given potential and sheet conductance, the y component of the dual current density equals sg²/Gf times the y component of the dual electric field. -/
theorem dual_sheet_ohm_law_y_component (x y sg Ex Gf Kx Esy Ksy : ℝ) (hx : 0 < x) (hy : 0 < y) (hsg : 0 < sg)
    (eEx : Ex = -deriv (fun x ↦ exp (2 * x) * cos y) x) (eGf : Gf = exp ((-3) * x / 2))
    (eKx : Kx = Gf * Ex) (eEsy : Esy = Kx / sg) (eKsy : Ksy = sg * Ex) :
    Ksy = sg ^ 2 / Gf * Esy := by
  subst eKsy eEsy eKx eGf eEx
  have hder : HasDerivAt (fun x ↦ exp (2 * x) * cos y) _ x :=
    ((hasDerivAt_id' _).const_mul 2).exp.mul_const (cos y)
  rw [hder.deriv]
  field_simp

/-- For the given potential and sheet conductance, the x component of the dual current density equals sg²/Gf times the x component of the dual electric field. -/
theorem dual_sheet_ohm_law_x_component (x y sg Ey Gf Ky Esx Ksx : ℝ) (hx : 0 < x) (hy : 0 < y) (hsg : 0 < sg)
    (eEy : Ey = -deriv (fun y ↦ exp (2 * x) * cos y) y) (eGf : Gf = exp ((-3) * x / 2))
    (eKy : Ky = Gf * Ey) (eEsx : Esx = (-Ky) / sg) (eKsx : Ksx = (-sg) * Ey) :
    Ksx = sg ^ 2 / Gf * Esx := by
  subst eKsx eEsx eKy eGf eEy
  have hder : HasDerivAt (fun y ↦ exp (2 * x) * cos y) _ y :=
    (hasDerivAt_id' _).cos.const_mul (exp (2 * x))
  rw [hder.deriv]
  field_simp

/-- The conductance of the five-bond bridge times that of its dual bridge equals sg². -/
theorem bridge_conductance_mul_dual_eq_sq (sg p1 p2 p3 p4 p5 Gbr q1 q2 q3 q4 q5 Gdu : ℝ) (hsg : 0 < sg) (hp1 : 0 < p1)
    (hp2 : 0 < p2) (hp3 : 0 < p3) (hp4 : 0 < p4) (hp5 : 0 < p5)
    (eGbr : Gbr = (p1 * p3 * (p2 + p4) + p2 * p4 * (p1 + p3) + p5 * (p1 + p2) * (p3 + p4)) / ((p1 + p3) * (p2 + p4) + p5 * (p1 + p2 + p3 + p4)))
    (eq1 : q1 = sg ^ 2 / p1) (eq2 : q2 = sg ^ 2 / p3) (eq3 : q3 = sg ^ 2 / p2)
    (eq4 : q4 = sg ^ 2 / p4) (eq5 : q5 = sg ^ 2 / p5)
    (eGdu : Gdu = (q1 * q3 * (q2 + q4) + q2 * q4 * (q1 + q3) + q5 * (q1 + q2) * (q3 + q4)) / ((q1 + q3) * (q2 + q4) + q5 * (q1 + q2 + q3 + q4))) :
    Gbr * Gdu = sg ^ 2 := by
  subst eGdu eq5 eq4 eq3 eq2 eq1 eGbr
  field_simp
  ring

end DualityOfSheetConductionAndOf
